import Mathlib

/-!
# Pinning field of a rigid domain wall in a tapered or notched track

A perpendicularly magnetised track holds a rigid, straight domain wall, thin compared with the lengths over which the track's full width w and its slope vary. At position q along the track, measured from the neck (the narrowest point), the perpendicular field that holds the wall in equilibrium is the pinning field sg/(2·mm)·d(ln w)/dq. Its maximum ahead of the neck is the static depinning field. Here sg is the wall energy per unit area, mm is μ₀Mₛ (vacuum permeability times saturation magnetisation), and a0 is the neck width. A linear taper has w = a0 + 2·s0·q, with s0 the slope of each edge; an exponential taper has w = a0·exp(q/lam), with growth length lam. Two facing notches with parabolic tips of vertex curvature radius r0 give w = a0 + q²/r0, joining straight flanks of slope s0 at q = r0·s0.
-/

open Real

namespace PinningFieldOfARigidDomain

/-- For a linear taper of width a0 + 2·s0·q, the pinning field at the neck q = 0 equals sg·s0/(mm·a0). -/
theorem linear_taper_pinning_field_at_neck (a0 s0 sg mm : ℝ) (ha0 : 0 < a0) (hs0 : 0 < s0) (hsg : 0 < sg) (hmm : 0 < mm) :
    sg / (2 * mm) * deriv (fun q ↦ log (a0 + 2 * s0 * q)) 0 = sg * s0 / (mm * a0) := by
  have hder : HasDerivAt (fun q ↦ log (a0 + 2 * s0 * q)) _ 0 :=
    (((hasDerivAt_id' _).const_mul (2 * s0)).const_add a0).log (by positivity)
  rw [hder.deriv]
  ring

/-- For an exponential taper of width a0·exp(q/lam), the logarithmic slope d(ln w)/dq equals 1/lam at every q > 0. -/
theorem exponential_taper_log_slope_is_constant (q a0 lam : ℝ) (hq : 0 < q) (ha0 : 0 < a0) (hlam : 0 < lam) :
    deriv (fun q ↦ log (a0 * exp (q / lam))) q = 1 / lam := by
  have hder : HasDerivAt (fun q ↦ log (a0 * exp (q / lam))) _ q :=
    (((hasDerivAt_id' _).div_const lam).exp.const_mul a0).log (by positivity)
  rw [hder.deriv]
  field_simp

/-- At the junction q = r0·s0, the width a0 + q²/r0 of the track at the parabolic tip equals its width a0 − r0·s0² + 2·s0·q at the straight flank. -/
theorem tip_and_flank_widths_agree_at_junction (a0 r0 s0 : ℝ) (ha0 : 0 < a0) (hr0 : 0 < r0) (hs0 : 0 < s0) :
    a0 + (r0 * s0) ^ 2 / r0 = a0 - r0 * s0 ^ 2 + 2 * s0 * (r0 * s0) := by
  field_simp
  ring

/-- For the parabolic tip, where the track has width a0 + q²/r0, the logarithmic slope d(ln w)/dq equals 2·q/(r0·a0 + q²) for q > 0. -/
theorem parabolic_tip_log_slope (q a0 r0 : ℝ) (hq : 0 < q) (ha0 : 0 < a0) (hr0 : 0 < r0) :
    deriv (fun q ↦ log (a0 + q ^ 2 / r0)) q = 2 * q / (r0 * a0 + q ^ 2) := by
  have hder : HasDerivAt (fun q ↦ log (a0 + q ^ 2 / r0)) _ q :=
    ((((hasDerivAt_id' _).fun_pow 2).div_const r0).const_add a0).log (by positivity)
  rw [hder.deriv]
  field_simp
  ring

/-- The pinning field of the parabolic tip, sg/(2·mm)·2·q/(r0·a0 + q²), equals sg·s0/(mm·(a0 + r0·s0²)) at the junction q = r0·s0 with the flank. -/
theorem tip_pinning_field_at_junction (a0 r0 s0 sg mm : ℝ) (ha0 : 0 < a0) (hr0 : 0 < r0) (hs0 : 0 < s0) (hsg : 0 < sg)
    (hmm : 0 < mm) :
    sg / (2 * mm) * 2 * (r0 * s0) / (r0 * a0 + (r0 * s0) ^ 2) = sg * s0 / (mm * (a0 + r0 * s0 ^ 2)) := by
  field_simp

/-- At q = √(r0·a0), the expression for the pinning field of the parabolic tip equals sg/(2·mm·√(r0·a0)). -/
theorem tip_pinning_field_at_geometric_mean_of_radius_and_neck_width (a0 r0 sg mm : ℝ) (ha0 : 0 < a0) (hr0 : 0 < r0) (hsg : 0 < sg) (hmm : 0 < mm) :
    sg / (2 * mm) * 2 * √(r0 * a0) / (r0 * a0 + (√(r0 * a0)) ^ 2) = sg / (2 * mm * √(r0 * a0)) := by
  field_simp
  rw [Real.sq_sqrt (by positivity)]
  ring

/-- For the tip radius r0 = a0/s0², the pinning field at the junction, sg·s0/(mm·(a0 + r0·s0²)), equals sg·s0/(2·mm·a0). -/
theorem junction_pinning_field_at_crossover_radius (a0 s0 sg mm : ℝ) (ha0 : 0 < a0) (hs0 : 0 < s0) (hsg : 0 < sg) (hmm : 0 < mm) :
    sg * s0 / (mm * (a0 + a0 / s0 ^ 2 * s0 ^ 2)) = sg * s0 / (2 * mm * a0) := by
  field_simp
  ring

end PinningFieldOfARigidDomain
